import Mathlib

/-!
# Second-harmonic generation with a long-range exchange-correlation kernel: Miller coefficient and oscillator model

An insulator with clamped ions is described by time-dependent density functional theory with the attractive kernel f_xc(k) = −a/k², where a is constant (atomic units, Gaussian electrostatics). Crystal local fields and the second-order kernel are dropped, and the long-wavelength limit is taken.

The linear Kohn–Sham susceptibilities χ_s at frequencies ω and 2ω are s1 and s2; those of the interacting crystal, χ, are x1 and x2. The second-harmonic susceptibilities are d (Kohn–Sham) and dfull (interacting). The relations χ = χ_s/(1 − aχ_s) and dfull = d/[(1 − a·s2)(1 − a·s1)²] are taken as given. At first order, the field on the Kohn–Sham electrons is L = 1 + aχ times the macroscopic field.

The model susceptibility is one undamped oscillator of strength So, driven at frequency wo. Wo is the Kohn–Sham resonance frequency in the frequency-shift theorem, but the interacting resonance frequency in the derivative theorem.
-/

open Real

namespace SecondHarmonicGenerationWithALong

/-- For positive a, d, s1 and s2 and nonzero denominators, the Miller coefficient dfull/(x2·x1²) of the interacting crystal equals the Kohn–Sham one, d/(s2·s1²). -/
theorem miller_coefficient_unchanged_by_kernel (d a s1 s2 dfull x1 x2 : ℝ) (hd : 0 < d) (ha : 0 < a) (hs1 : 0 < s1) (hs2 : 0 < s2)
    (hne : (1 - a * s2) * (1 - a * s1) ^ 2 ≠ 0) (hne1 : 1 - a * s1 ≠ 0)
    (hne2 : 1 - a * s2 ≠ 0) (hne3 : x2 * x1 ^ 2 ≠ 0)
    (edfull : dfull = d / ((1 - a * s2) * (1 - a * s1) ^ 2)) (ex1 : x1 = s1 / (1 - a * s1))
    (ex2 : x2 = s2 / (1 - a * s2)) :
    dfull / (x2 * x1 ^ 2) = d / (s2 * s1 ^ 2) := by
  subst ex2 ex1 edfull
  field_simp

/-- For the Kohn–Sham oscillator χ_s = So/(Wo² − wo²), with positive parameters and nonzero denominators, χ_s/(1 − aχ_s) has the oscillator form with the same strength So and the squared resonance frequency lowered to Wo² − a·So. -/
theorem kernel_shifts_oscillator_frequency_and_keeps_strength (a So wo Wo : ℝ) (ha : 0 < a) (hSo : 0 < So) (hwo : 0 < wo) (hWo : 0 < Wo)
    (hne : 1 - a * So / (Wo ^ 2 - wo ^ 2) ≠ 0) (hne1 : Wo ^ 2 - wo ^ 2 ≠ 0)
    (hne2 : Wo ^ 2 - a * So - wo ^ 2 ≠ 0) :
    So / (Wo ^ 2 - wo ^ 2) / (1 - a * So / (Wo ^ 2 - wo ^ 2)) = So / (Wo ^ 2 - a * So - wo ^ 2) := by
  field_simp
  ring

/-- For positive parameters and away from the interacting resonance frequency Wo, the derivative of the field factor L = 1 + a·So/(Wo² − wo²) with respect to the driving frequency wo is 2·a·So·wo/(Wo² − wo²)². -/
theorem frequency_derivative_of_field_factor (a So wo Wo : ℝ) (ha : 0 < a) (hSo : 0 < So) (hwo : 0 < wo) (hWo : 0 < Wo)
    (hne : Wo ^ 2 - wo ^ 2 ≠ 0) (hne1 : (Wo ^ 2 - wo ^ 2) ^ 2 ≠ 0) :
    deriv (fun wo ↦ 1 + a * So / (Wo ^ 2 - wo ^ 2)) wo = 2 * a * So * wo / (Wo ^ 2 - wo ^ 2) ^ 2 := by
  have hder : HasDerivAt (fun wo ↦ 1 + a * So / (Wo ^ 2 - wo ^ 2)) _ wo :=
    ((hasDerivAt_const _ (a * So)).fun_div (((hasDerivAt_id' _).fun_pow 2).const_sub (Wo ^ 2)) hne).const_add 1
  rw [hder.deriv]
  ring

end SecondHarmonicGenerationWithALong
